import Mathlib

/-!
# Sheath edge of an electronegative plasma: space-charge expansion and slope of the central electronegativity

A plasma contains Boltzmann-distributed electrons and negative ions (temperatures Tₑ, T₋) and collisionless positive ions of mass M starting at rest at the centre. Ions are singly charged. The presheath is quasi-neutral, the thin sheath carries constant positive-ion flux density, and the Bohm criterion holds with equality at the sheath edge.

Here gm = Tₑ/T₋; al is the electronegativity (negative-ion density over electron density) at the edge; w2 is the squared positive-ion speed there in units of k_B·Tₑ/M; chi is the potential drop beyond the edge in units of k_B·Tₑ/e. Relative to the edge electron density, the positive-ion, electron and negative-ion densities in the sheath are (1 + al)/√(1 + 2·chi/w2), exp(−chi) and al·exp(−gm·chi). The central electronegativity is A(al) = al·exp[(gm − 1)(1 + al)/(2(1 + gm·al))], and slope is d ln A/d ln al = al·d(ln A)/d(al).
-/

open Real

namespace SheathEdgeOfAnElectronegativePlasma

/-- For positive al, gm and w2, the scaled space charge (positive-ion density minus electron and negative-ion densities) has the derivative 1 + gm·al − (1 + al)/w2 with respect to the potential drop chi at the sheath edge, chi = 0. -/
theorem space_charge_derivative_at_sheath_edge (al gm w2 : ℝ) (hal : 0 < al) (hgm : 0 < gm) (hw2 : 0 < w2) (hne : √(1 + 2 * 0 / w2) ≠ 0) :
    deriv (fun chi ↦ (1 + al) / √(1 + 2 * chi / w2) - exp (-chi) - al * exp ((-gm) * chi)) 0 = 1 + gm * al - (1 + al) / w2 := by
  have hder : HasDerivAt (fun chi ↦ (1 + al) / √(1 + 2 * chi / w2) - exp (-chi) - al * exp ((-gm) * chi)) _ 0 :=
    (((hasDerivAt_const _ (1 + al)).fun_div (((((hasDerivAt_id' _).const_mul 2).div_const w2).const_add 1).sqrt (by positivity)) (by positivity)).fun_sub (hasDerivAt_id' _).fun_neg.exp).fun_sub (((hasDerivAt_id' _).const_mul (-gm)).exp.const_mul al)
  rw [hder.deriv]
  simp
  ring

/-- For positive al and gm, the logarithmic slope of the central electronegativity A with respect to the edge electronegativity al equals 1 − (gm − 1)²·al/(2(1 + gm·al)²). -/
theorem log_slope_of_central_versus_edge_electronegativity (al gm slope : ℝ) (hal : 0 < al) (hgm : 0 < gm)
    (eslope : slope = al * deriv (fun al ↦ log al + (gm - 1) * (1 + al) / (2 * (1 + gm * al))) al) :
    slope = 1 - (gm - 1) ^ 2 * al / (2 * (1 + gm * al) ^ 2) := by
  subst eslope
  have hder : HasDerivAt (fun al ↦ log al + (gm - 1) * (1 + al) / (2 * (1 + gm * al))) _ al :=
    ((hasDerivAt_id' _).log (by positivity)).fun_add ((((hasDerivAt_id' _).const_add 1).const_mul (gm - 1)).fun_div ((((hasDerivAt_id' _).const_mul gm).const_add 1).const_mul 2) (by positivity))
  rw [hder.deriv]
  field_simp
  ring

end SheathEdgeOfAnElectronegativePlasma
